import Mathlib

/-!
# Transit-time diode: fields and current of a drifting sheet, and derivatives of the efficiency factor

A transit-time diode is a planar gap without fixed charge, with length d, cross-section area, permittivity perm and voltage U. Once per period an electron sheet of charge −Q (Q > 0) enters at the negative contact and drifts at constant velocity v; s is its distance from that contact. The field magnitudes behind and ahead of the sheet are taken as E1 = U/d − Q(d−s)/(perm·area·d) and E2 = U/d + Qs/(perm·area·d). The positive contact carries the charge perm·area·E2.

The voltage oscillates as Vdc + Vrf·sin(ωt). The injection phase p is the value of ωt when the sheet enters, and th = ωd/v is the transit angle, both in radians. The efficiency, RF power delivered divided by dc power drawn, is (Vrf/Vdc)·g, where the efficiency factor g = (cos(p+th) − cos p)/th is taken as given.
-/

open Real

namespace TransitTimeDiodeFieldsAndCurrent

/-- The field magnitude ahead of the sheet exceeds the one behind it by Q/(perm·area), as Gauss's law requires. -/
theorem fields_satisfy_gauss_law_at_sheet (s d U Q perm area E1 E2 : ℝ) (hs : 0 < s) (hd : 0 < d) (hU : 0 < U) (hQ : 0 < Q)
    (hperm : 0 < perm) (harea : 0 < area)
    (eE1 : E1 = U / d - Q * (d - s) / (perm * area * d))
    (eE2 : E2 = U / d + Q * s / (perm * area * d)) :
    E2 - E1 = Q / (perm * area) := by
  subst eE2 eE1
  field_simp
  ring

/-- The voltage drops E1·s behind the sheet and E2·(d − s) ahead of it add up to the gap voltage U. -/
theorem fields_satisfy_voltage_condition (s d U Q perm area E1 E2 : ℝ) (hs : 0 < s) (hd : 0 < d) (hU : 0 < U) (hQ : 0 < Q)
    (hperm : 0 < perm) (harea : 0 < area)
    (eE1 : E1 = U / d - Q * (d - s) / (perm * area * d))
    (eE2 : E2 = U / d + Q * s / (perm * area * d)) :
    E1 * s + E2 * (d - s) = U := by
  subst eE2 eE1
  field_simp
  ring

/-- The derivative of the positive contact's charge with respect to the sheet position s, at fixed voltage U, times the drift velocity v equals Q·v/d. This is the drift part of the terminal current. -/
theorem drift_current_from_contact_charge (s d U Q perm area v : ℝ) (hs : 0 < s) (hd : 0 < d) (hU : 0 < U) (hQ : 0 < Q)
    (hperm : 0 < perm) (harea : 0 < area) (hv : 0 < v) :
    deriv (fun s ↦ perm * area * (U / d + Q * s / (perm * area * d))) s * v = Q * v / d := by
  have hder : HasDerivAt (fun s ↦ perm * area * (U / d + Q * s / (perm * area * d))) _ s :=
    ((((hasDerivAt_id' _).const_mul Q).div_const (perm * area * d)).const_add (U / d)).const_mul (perm * area)
  rw [hder.deriv]
  field_simp

/-- At fixed injection phase p, the derivative of the efficiency factor g with respect to the transit angle th is N/th², where N = −th·sin(p + th) − cos(p + th) + cos p. -/
theorem efficiency_factor_deriv_transit_angle (p th : ℝ) (hp : 0 < p) (hth : 0 < th) :
    deriv (fun th ↦ (cos (p + th) - cos p) / th) th = ((-th) * sin (p + th) - cos (p + th) + cos p) / th ^ 2 := by
  have hder : HasDerivAt (fun th ↦ (cos (p + th) - cos p) / th) _ th :=
    (((hasDerivAt_id' _).const_add p).cos.sub_const (cos p)).fun_div (hasDerivAt_id' _) (by positivity)
  rw [hder.deriv]
  ring

/-- At fixed injection phase p, the numerator N of ∂g/∂th has the derivative −th·cos(p + th) with respect to the transit angle th. -/
theorem slope_numerator_deriv_transit_angle (p th : ℝ) (hp : 0 < p) (hth : 0 < th) :
    deriv (fun th ↦ (-th) * sin (p + th) - cos (p + th) + cos p) th = (-th) * cos (p + th) := by
  have hder : HasDerivAt (fun th ↦ (-th) * sin (p + th) - cos (p + th) + cos p) _ th :=
    (((hasDerivAt_id' _).fun_neg.fun_mul ((hasDerivAt_id' _).const_add p).sin).fun_sub ((hasDerivAt_id' _).const_add p).cos).add_const (cos p)
  rw [hder.deriv]
  ring

/-- At fixed transit angle th, the derivative of the efficiency factor g with respect to the injection phase p is (sin p − sin(p + th))/th. -/
theorem efficiency_factor_deriv_injection_phase (p th : ℝ) (hp : 0 < p) (hth : 0 < th) :
    deriv (fun p ↦ (cos (p + th) - cos p) / th) p = (sin p - sin (p + th)) / th := by
  have hder : HasDerivAt (fun p ↦ (cos (p + th) - cos p) / th) _ p :=
    (((hasDerivAt_id' _).add_const th).cos.fun_sub (hasDerivAt_id' _).cos).div_const th
  rw [hder.deriv]
  ring

end TransitTimeDiodeFieldsAndCurrent
